import Mathlib

/-!
# Quasi-steady diffusion in the steam oxidation of silicon and its first correction

Steam oxidizes silicon through an oxide of thickness x. Water crosses the gas surface (transfer coefficient h), diffuses (coefficient D) and reacts at the silicon (rate constant k), all with constant coefficients. The position y runs from the gas surface, y = 0, to the silicon, y = x. The lengths are a = D/k, b = D/h and L = x + a + b.

Dissolved water has concentration C, with value C* in equilibrium with the gas. The quasi-steady profile is C/C* = 1 − (y + b)/(x + a + b). The first correction accounts for the profile's change in time and for water left dissolved in new oxide. It is of first order in ε = C*/N₁, where N₁ is the number of water molecules consumed per unit volume of oxide formed. To this order the growth rate is εD/(L + εG), which defines the length G.
-/

open Real

namespace QuasiSteadyDiffusionInTheSteam

/-- For the quasi-steady profile, the amount by which C/C* at the gas surface falls short of 1 equals −b times the derivative of C/C* with respect to y. -/
theorem quasi_steady_profile_gas_transfer_condition (x y a b : ℝ) (hx : 0 < x) (hy : 0 < y) (ha : 0 < a) (hb : 0 < b) :
    1 - (1 - (0 + b) / (x + a + b)) = (-b) * deriv (fun y ↦ 1 - (y + b) / (x + a + b)) y := by
  have hder : HasDerivAt (fun y ↦ 1 - (y + b) / (x + a + b)) _ y :=
    (((hasDerivAt_id' _).add_const b).div_const (x + a + b)).const_sub 1
  rw [hder.deriv]
  ring

/-- For the quasi-steady profile, the value of C/C* at the silicon equals −a times the derivative of C/C* with respect to y. -/
theorem quasi_steady_profile_interface_reaction_condition (x y a b : ℝ) (hx : 0 < x) (hy : 0 < y) (ha : 0 < a) (hb : 0 < b) :
    1 - (x + b) / (x + a + b) = (-a) * deriv (fun y ↦ 1 - (y + b) / (x + a + b)) y := by
  have hder : HasDerivAt (fun y ↦ 1 - (y + b) / (x + a + b)) _ y :=
    (((hasDerivAt_id' _).add_const b).div_const (x + a + b)).const_sub 1
  rw [hder.deriv]
  field_simp
  ring

/-- The coefficient of ε in C/C* at the silicon, written out on the left in terms of x, a and b, equals −aG/L². -/
theorem first_order_interface_concentration_eq (x a b L G : ℝ) (hx : 0 < x) (ha : 0 < a) (hb : 0 < b) (eL : L = x + a + b)
    (eG : G = (L ^ 3 - a ^ 3 - b ^ 3) / (3 * L ^ 2)) :
    (x + b) ^ 3 / (6 * (x + a + b) ^ 3) + (-((x + b) ^ 3 / (6 * (x + a + b) ^ 3) + b ^ 3 / (3 * (x + a + b) ^ 3) + a ^ 2 / (x + a + b) ^ 2 + a * (x + b) ^ 2 / (2 * (x + a + b) ^ 3))) / (x + a + b) * (x + b) + b ^ 3 / (3 * (x + a + b) ^ 3) = (-a) * G / L ^ 2 := by
  subst eG eL
  field_simp
  ring

end QuasiSteadyDiffusionInTheSteam
